import Mathlib

/-!
# Phase boundaries at a triple point of a metal–oxygen potential diagram

Three oxide phases 1, 2, 3 of a metal M coexist at a triple point in the plane of temperature T and oxygen chemical potential μ (per O atom), at fixed pressure. Phase i has entropy uᵢ per M atom and yᵢ oxygen atoms per M atom, with 0 < y1 < y2 < y3; p12 = y2 − y1 and p23 = y3 − y2. Its potential per M atom is the Gibbs energy minus yᵢμ, taken to first order around the triple point. There kᵢⱼ is the slope dμ/dT of the boundary between phases i and j, equal to −(uⱼ − uᵢ)/(yⱼ − yᵢ), and tau is the temperature minus that of the triple point. Ds stands for p23(u2 − u1) − p12(u3 − u2). cc is the temperature derivative, at the triple point, of a reference oxygen potential per O atom.
-/

open Real

namespace PhaseBoundariesAtATriplePoint

/-- The slopes of the three phase boundaries, each multiplied by the difference in oxygen content across its boundary, add up to zero around the cycle 1, 2, 3, 1. -/
theorem cyclic_sum_of_boundary_slopes_eq_zero (y1 p12 p23 u1 u2 u3 k12 k13 k23 y3 : ℝ) (hy1 : 0 < y1) (hp12 : 0 < p12) (hp23 : 0 < p23)
    (ek12 : k12 = (-(u2 - u1)) / p12) (ek13 : k13 = (-(u3 - u1)) / (p12 + p23))
    (ek23 : k23 = (-(u3 - u2)) / p23) (ey3 : y3 = y1 + p12 + p23) :
    p12 * k12 + p23 * k23 + (y1 - y3) * k13 = 0 := by
  subst ey3 ek23 ek13 ek12
  field_simp
  ring

/-- Ds equals the slope of boundary 23 minus the slope of boundary 12, multiplied by the two oxygen-content differences p12 and p23. -/
theorem ds_eq_content_differences_mul_slope_difference (p12 p23 u1 u2 u3 Ds k12 k23 : ℝ) (hp12 : 0 < p12) (hp23 : 0 < p23)
    (eDs : Ds = p23 * (u2 - u1) - p12 * (u3 - u2)) (ek12 : k12 = (-(u2 - u1)) / p12)
    (ek23 : k23 = (-(u3 - u2)) / p23) :
    Ds = p12 * p23 * (k23 - k12) := by
  subst ek23 ek12 eDs
  field_simp
  ring

/-- On the tangent line of boundary 12, the first-order potential of phase 3 minus that of phase 1 is Ds · tau / p12. -/
theorem potential_of_phase3_relative_to_phase1_on_line12 (y1 p12 p23 u1 u2 u3 tau Ds k12 : ℝ) (hy1 : 0 < y1) (hp12 : 0 < p12) (hp23 : 0 < p23)
    (eDs : Ds = p23 * (u2 - u1) - p12 * (u3 - u2)) (ek12 : k12 = (-(u2 - u1)) / p12) :
    (-u3) * tau - (y1 + p12 + p23) * (k12 * tau) - ((-u1) * tau - y1 * (k12 * tau)) = Ds * tau / p12 := by
  subst ek12 eDs
  field_simp
  ring

/-- On the tangent line of boundary 23, the first-order potential of phase 1 minus that of phase 2 is Ds · tau / p23. -/
theorem potential_of_phase1_relative_to_phase2_on_line23 (y1 p12 p23 u1 u2 u3 tau Ds k23 : ℝ) (hy1 : 0 < y1) (hp12 : 0 < p12) (hp23 : 0 < p23)
    (eDs : Ds = p23 * (u2 - u1) - p12 * (u3 - u2)) (ek23 : k23 = (-(u3 - u2)) / p23) :
    (-u1) * tau - y1 * (k23 * tau) - ((-u2) * tau - (y1 + p12) * (k23 * tau)) = Ds * tau / p23 := by
  subst ek23 eDs
  field_simp
  ring

/-- On the tangent line of boundary 13, the first-order potential of phase 2 minus that of phase 1 is −Ds · tau / (p12 + p23). -/
theorem potential_of_phase2_relative_to_phase1_on_line13 (y1 p12 p23 u1 u2 u3 tau Ds k13 : ℝ) (hy1 : 0 < y1) (hp12 : 0 < p12) (hp23 : 0 < p23)
    (eDs : Ds = p23 * (u2 - u1) - p12 * (u3 - u2)) (ek13 : k13 = (-(u3 - u1)) / (p12 + p23)) :
    (-u2) * tau - (y1 + p12) * (k13 * tau) - ((-u1) * tau - y1 * (k13 * tau)) = (-Ds) * tau / (p12 + p23) := by
  subst ek13 eDs
  field_simp
  ring

/-- Ds keeps its value when each entropy uᵢ is replaced by uᵢ + cc · yᵢ, the replacement that goes with measuring the oxygen potential from a temperature-dependent reference. -/
theorem ds_unchanged_by_reference_potential_shift (y1 p12 p23 u1 u2 u3 cc Ds y2 y3 : ℝ) (hy1 : 0 < y1) (hp12 : 0 < p12) (hp23 : 0 < p23)
    (eDs : Ds = p23 * (u2 - u1) - p12 * (u3 - u2)) (ey2 : y2 = y1 + p12)
    (ey3 : y3 = y1 + p12 + p23) :
    p23 * (u2 + cc * y2 - (u1 + cc * y1)) - p12 * (u3 + cc * y3 - (u2 + cc * y2)) = Ds := by
  subst ey3 ey2 eDs
  ring

end PhaseBoundariesAtATriplePoint
